import Mathlib

/-!
# Electron diffraction with an inner potential: step amplitudes, refracted Bragg orders and relativistic terms

An electron, spin neglected, scatters elastically from a crystal with a flat surface and layer spacing d. Its potential energy is zero in vacuum and −V₀ + w inside, with inner potential V₀ and lattice modulation w. For the step alone (w = 0), qv and qc are the normal wave numbers in vacuum and crystal. With w treated to first order, specular maxima of order n obey E sin²θ = n²ε − V₀, where E is the vacuum kinetic energy, θ the external glancing angle, ε = h²/(8md²) and m the electron's rest mass. Relativistic kinematics uses the Klein–Gordon equation.

In the theorems, es is ε, na and nb are orders, Es is E, Ms is the rest energy mc², and ws is a value of w. Vs is V₀, except in klein_gordon_effective_energy_and_potential, where it is the local potential energy. All variables are assumed real and positive.
-/

open Real

namespace ElectronDiffractionWithAnInnerPotential

/-- The reflection amplitude r = (qv − qc)/(qv + qc) and the transmission amplitude t = 2·qv/(qv + qc) satisfy 1 + r = t, the condition for continuity of the wave function at the potential step. -/
theorem step_amplitudes_match_wave_function (qv qc : ℝ) (hqv : 0 < qv) (hqc : 0 < qc) :
    1 + (qv - qc) / (qv + qc) = 2 * qv / (qv + qc) := by
  field_simp
  ring

/-- The amplitudes r = (qv − qc)/(qv + qc) and t = 2·qv/(qv + qc) satisfy qv·(1 − r) = qc·t, the condition for continuity of the wave function's slope at the potential step. -/
theorem step_amplitudes_match_slope (qv qc : ℝ) (hqv : 0 < qv) (hqc : 0 < qc) :
    qv * (1 - (qv - qc) / (qv + qc)) = qc * 2 * qv / (qv + qc) := by
  field_simp
  ring

/-- For the right-hand sides of the refracted Bragg condition at orders na and nb, the combination na²·(nb²·es − Vs) − nb²·(na²·es − Vs) equals (nb² − na²)·Vs. The energy es, which contains the layer spacing, cancels. -/
theorem two_bragg_orders_eliminate_layer_spacing (Vs es na nb : ℝ) (hVs : 0 < Vs) (hes : 0 < es) (hna : 0 < na) (hnb : 0 < nb) :
    na ^ 2 * (nb ^ 2 * es - Vs) - nb ^ 2 * (na ^ 2 * es - Vs) = (nb ^ 2 - na ^ 2) * Vs := by
  ring

/-- For a positive potential energy Vs, the Klein–Gordon term ((Es + Ms − Vs)² − Ms²)/(2·Ms) equals the effective energy Es·(1 + Es/(2·Ms)) minus the effective potential γ·Vs − Vs²/(2·Ms), where γ = 1 + Es/Ms. -/
theorem klein_gordon_effective_energy_and_potential (Es Vs Ms : ℝ) (hEs : 0 < Es) (hVs : 0 < Vs) (hMs : 0 < Ms) :
    ((Es + Ms - Vs) ^ 2 - Ms ^ 2) / (2 * Ms) = Es * (1 + Es / (2 * Ms)) - ((1 + Es / Ms) * Vs - Vs ^ 2 / (2 * Ms)) := by
  field_simp
  ring

/-- At potential energy V = ws − Vs, with inner potential Vs and positive modulation ws, the effective potential γ·V − V²/(2·Ms) equals −V₀* + (γ + Vs/Ms)·ws − ws²/(2·Ms). Here γ = 1 + Es/Ms, and V₀* = γ·Vs + Vs²/(2·Ms) is the effective inner potential. -/
theorem effective_potential_splits_into_inner_potential_and_modulation (Es Vs ws Ms : ℝ) (hEs : 0 < Es) (hVs : 0 < Vs) (hws : 0 < ws) (hMs : 0 < Ms) :
    (1 + Es / Ms) * (ws - Vs) - (ws - Vs) ^ 2 / (2 * Ms) = (-((1 + Es / Ms) * Vs + Vs ^ 2 / (2 * Ms))) + (1 + Es / Ms + Vs / Ms) * ws - ws ^ 2 / (2 * Ms) := by
  ring

end ElectronDiffractionWithAnInnerPotential
